import Mathlib

/-!
# Leakage exponents of a flash-memory column with Gaussian thresholds

A column of a NOR flash array has N unselected cells at a common gate bias. Their threshold voltages are independent and Gaussian with standard deviation s, and a cell with threshold V leaks in proportion to exp(−V/v). The depth x of a cell is the distance of its threshold below the median, in units of s. In units of the median-cell leakage, the cell then leaks exp(s·x/v). The edge is the depth √(2 ln N), at which N·exp(−x²/2) falls to one.

In the theorems, L is ln N, l is the ratio s/v, q is the edge depth √(2 ln N), and g is s/v − q, taken positive.
-/

open Real

namespace LeakageExponentsOfAFlashMemory

/-- The exponent L + l²/2 of the mean total leakage, reduced by half the square of the difference between l and the edge depth √(2L), equals the leakage exponent l·√(2L) of a cell at the edge. -/
theorem mean_leakage_exponent_sub_half_sq_eq_edge_exponent (L l : ℝ) (hL : 0 < L) (hl : 0 < l) :
    L + l ^ 2 / 2 - (l - √(2 * L)) ^ 2 / 2 = l * √(2 * L) := by
  grind

/-- Summed over all cells, the mean squared leakages divided by the square of the mean total leakage have the exponent (q + g)² − q²/2. Adding the Gaussian exponent −(q + 2g)²/2, where q + 2g is the distance from the edge q to the depth 2s/v, gives −g². -/
theorem squared_leakage_and_gaussian_exponents_sum_eq_neg_sq (q g : ℝ) (hq : 0 < q) (hg : 0 < g) :
    (q + g) ^ 2 - q ^ 2 / 2 - (q + 2 * g) ^ 2 / 2 = -g ^ 2 := by
  ring

end LeakageExponentsOfAFlashMemory
